import Mathlib

/-!
# Crank–Nicolson diffusion step from a one-node spike

A dopant diffuses linearly in one dimension, without sources, on an infinite uniform grid. One Crank–Nicolson step turns the profile u into v. Here r = D Δt/h² > 0, with constant diffusivity D, time step Δt and grid spacing h.

The initial profile is the unit spike: u_0 = 1 and u_j = 0 at all other nodes. The step gives v = 2w − u, where w is the bounded solution of (1 + r) w_j − (r/2)(w_{j+1} + w_{j−1}) = u_j. This solution is w_j = lam^|j| / sq, with sq = √(1 + 2r). The number lam = (sq − 1)/(sq + 1) is the ratio of w at one node to its value at the neighbouring node closer to the spike.
-/

open Real

namespace CrankNicolsonDiffusionStepFromA

/-- The decay ratio lam = (sq − 1)/(sq + 1) can also be written as (1 + r − sq)/r. -/
theorem decay_ratio_eq_root_form (r sq lam : ℝ) (hr : 0 < r) (esq : sq = √(1 + 2 * r)) (elam : lam = (sq - 1) / (sq + 1)) :
    (1 + r - sq) / r = lam := by
  subst elam esq
  grind

/-- The decay ratio lam satisfies (r/2)(lam + 1/lam) = 1 + r, the condition for lam^|j| to solve the equation for w away from the spike. -/
theorem decay_ratio_satisfies_characteristic_equation (r sq lam : ℝ) (hr : 0 < r) (hne : lam ≠ 0) (esq : sq = √(1 + 2 * r))
    (elam : lam = (sq - 1) / (sq + 1)) :
    r / 2 * (lam + 1 / lam) = 1 + r := by
  subst elam esq
  grind

/-- With the amplitude 1/sq, the profile w_j = lam^|j| / sq satisfies the equation at node 0, where the spike has the value 1. -/
theorem spike_amplitude_satisfies_node_zero_equation (r sq lam : ℝ) (hr : 0 < r) (esq : sq = √(1 + 2 * r)) (elam : lam = (sq - 1) / (sq + 1)) :
    (1 + r - r * lam) / sq = 1 := by
  subst elam esq
  grind

/-- With (sq² + 1)/(2 sq³) for the sum of all w_j² and 1/sq for w_0, the expression 4 ∑ w_j² − 4 w_0 + 1 for the sum of squares of the new profile equals 1 − 4r/(1 + 2r)^(3/2). -/
theorem sum_of_squares_after_step_closed_form (r sq : ℝ) (hr : 0 < r) (esq : sq = √(1 + 2 * r)) :
    4 * (sq ^ 2 + 1) / (2 * sq ^ 3) - 4 / sq + 1 = 1 - 4 * r / (√(1 + 2 * r)) ^ 3 := by
  subst esq
  field_simp
  rw [Real.sq_sqrt (by positivity)]
  ring

end CrankNicolsonDiffusionStepFromA
